import Mathlib

/-!
# Topological susceptibility and string tension in the large-N CP^(N−1) model

The CP^(N−1) model describes a unit vector z of N complex components in a plane of one space direction and imaginary time. At large N, the quanta of z induce the action density F²/(2e²) for a slowly varying gauge field of strength F, with e² = 12πM²/Nn. Here M is the mass of the quanta, expressed as an inverse length, and Nn is the number N of components.

An angle x (usually θ) enters through the weight factor exp(ixQ), where the topological charge Q is the integral of F/(2π) over the plane. Two results for this Gaussian field are taken as premises. The topological susceptibility, ⟨Q²⟩ per area at x = 0, is e²/(4π²). The string tension between static charges +1 and −1, in the order that pulls harder for x > 0, is e²/2 times (1 + x/(2π))² − (x/(2π))².
-/

open Real

namespace TopologicalSusceptibilityAndStringTensionIn

/-- With e² = 12πM²/Nn, the topological susceptibility e²/(4π²) equals 3M²/(πNn). -/
theorem topological_susceptibility_from_mass (M Nn : ℝ) (hM : 0 < M) (hNn : 0 < Nn) :
    12 * π * M ^ 2 / Nn / (4 * π ^ 2) = 3 * M ^ 2 / (π * Nn) := by
  field_simp
  ring

/-- For a positive angle x, the string tension in units of e²/2, given as the difference of squares (1 + x/(2π))² − (x/(2π))², equals 1 + x/π. -/
theorem string_tension_linear_in_angle (x : ℝ) (hx : 0 < x) :
    (1 + x / (2 * π)) ^ 2 - (x / (2 * π)) ^ 2 = 1 + x / π := by
  ring

end TopologicalSusceptibilityAndStringTensionIn
